import Mathlib

/-!
# Gate control in a silicon nanosheet transistor

An undoped silicon sheet lies between two equal gates. Its mobile charge is neglected, the potential across it is taken as parabolic, and the insulator faces carry no interface charge. The sheet has thickness th and relative permittivity kk; ta is the insulator thickness divided by the insulator's relative permittivity, and be = th/(4·kk·ta). The potentials are pc at mid-thickness, ps at either face and pg at the gate (gate voltage minus a constant offset).

Along the channel, of electrical length L and electrostatic scale length lm, both ends are held at potential Vs, at zero drain bias. At distance x from the source, the mid-thickness potential is taken as pg + (Vs − pg)·cosh((x − L/2)/lm)/cosh(L/(2·lm)). All these quantities are taken as positive.
-/

open Real

namespace GateControlInASiliconNanosheet

/-- The face potential ps = (pc + be·pg)/(1 + be) satisfies the continuity condition for the normal displacement between sheet and insulator. -/
theorem face_potential_satisfies_displacement_continuity (th kk ta pc pg be ps : ℝ) (hth : 0 < th) (hkk : 0 < kk) (hta : 0 < ta) (hpc : 0 < pc)
    (hpg : 0 < pg) (ebe : be = th / (4 * kk * ta)) (eps : ps = (pc + be * pg) / (1 + be)) :
    4 * kk * (ps - pc) / th = (pg - ps) / ta := by
  subst eps ebe
  field_simp
  ring

/-- With this face potential, the curvature of the parabolic potential across the sheet, 8(ps − pc)/th², equals the difference pg − pc divided by the squared scale length th²/8 + kk·th·ta/2. -/
theorem transverse_curvature_eq_potential_difference_over_scale_length_sq (th kk ta pc pg be ps : ℝ) (hth : 0 < th) (hkk : 0 < kk) (hta : 0 < ta) (hpc : 0 < pc)
    (hpg : 0 < pg) (ebe : be = th / (4 * kk * ta)) (eps : ps = (pc + be * pg) / (1 + be)) :
    8 * (ps - pc) / th ^ 2 = (pg - pc) / (th ^ 2 / 8 + kk * th * ta / 2) := by
  subst eps ebe
  field_simp
  ring

/-- At the source end, x = 0, the channel potential profile takes the value Vs. -/
theorem channel_potential_at_source_end (L lm pg Vs : ℝ) (hL : 0 < L) (hlm : 0 < lm) (hpg : 0 < pg) (hVs : 0 < Vs) :
    pg + (Vs - pg) * cosh ((0 - L / 2) / lm) / cosh (L / (2 * lm)) = Vs := by
  simp only [Real.sinh_eq, Real.cosh_eq, Real.tanh_eq_sinh_div_cosh]
  field_simp
  ring

/-- The derivative of the potential at mid-channel, x = L/2, with respect to the gate potential pg is 1 − 1/cosh(L/(2·lm)). -/
theorem deriv_midchannel_potential_wrt_gate_potential (L lm pg Vs : ℝ) (hL : 0 < L) (hlm : 0 < lm) (hpg : 0 < pg) (hVs : 0 < Vs) :
    deriv (fun pg ↦ pg + (Vs - pg) * cosh ((L / 2 - L / 2) / lm) / cosh (L / (2 * lm))) pg = 1 - 1 / cosh (L / (2 * lm)) := by
  have hder : HasDerivAt (fun pg ↦ pg + (Vs - pg) * cosh ((L / 2 - L / 2) / lm) / cosh (L / (2 * lm))) _ pg :=
    (hasDerivAt_id' _).fun_add ((((hasDerivAt_id' _).const_sub Vs).mul_const (cosh ((L / 2 - L / 2) / lm))).div_const (cosh (L / (2 * lm))))
  rw [hder.deriv]
  simp
  ring

end GateControlInASiliconNanosheet
